import Mathlib

/-!
# Combining DFT and quasiparticle energies for the (2+/+) level of the oxygen vacancy in rutile TiO₂

An oxygen vacancy in rutile TiO₂ changes from charge 2+ to +. The coordinate x runs from the relaxed geometry of 2+ (x = 0) to that of + (x = 1). The true energies of + and 2+ are T1 and T2, the DFT ones Q1 and Q2, all parabolic in x except in one theorem. DT = T1 − T2 and DD = Q1 − Q2 are the vertical differences; quasiparticle energies are taken to give DT exactly. lev0 is the true transition level, epsD the DFT level, and off = lev0 − epsD. lam2 and lam1 are the true relaxation energies of 2+ and +, dlam2 and dlam1 the DFT ones. The combined level is comb = epsD + DT − DD. In the non-parabolic case, genA and genB are its values at x = 0 and x = 1, and the four relaxation energies become mere prefactors.
-/

open Real

namespace CombiningDftAndQuasiparticleEnergiesFor

/-- In the parabolic model, the electron addition energy at the relaxed geometry of 2+ minus the electron removal energy at that of + equals the sum of the two true relaxation energies. -/
theorem addition_sub_removal_energy_eq_sum_of_relaxation_energies (lam2 lam1 lev0 : ℝ) (hlam2 : 0 < lam2) (hlam1 : 0 < lam1) (hlev0 : 0 < lev0) :
    lev0 + lam1 * (1 - 0) ^ 2 - lam2 * 0 ^ 2 - (lev0 + lam1 * (1 - 1) ^ 2 - lam2 * 1 ^ 2) = lam2 + lam1 := by
  ring

/-- At x = 0 the combined level equals the true electron addition energy minus the DFT relaxation energy of charge +. -/
theorem combined_level_at_start_eq_addition_energy_sub_dft_relaxation (lam2 lam1 dlam2 dlam1 lev0 off : ℝ) (hlam2 : 0 < lam2) (hlam1 : 0 < lam1)
    (hdlam2 : 0 < dlam2) (hdlam1 : 0 < dlam1) (hlev0 : 0 < lev0) (hoff : 0 < off) :
    lev0 - off + dlam1 * (1 - 1) ^ 2 - dlam2 * 0 ^ 2 + (lev0 + lam1 * (1 - 0) ^ 2 - lam2 * 0 ^ 2) - (lev0 - off + dlam1 * (1 - 0) ^ 2 - dlam2 * 0 ^ 2) = lev0 + lam1 * (1 - 0) ^ 2 - lam2 * 0 ^ 2 - dlam1 := by
  ring

/-- At x = 1 the combined level equals the true electron removal energy plus the DFT relaxation energy of charge 2+. -/
theorem combined_level_at_end_eq_removal_energy_add_dft_relaxation (lam2 lam1 dlam2 dlam1 lev0 off : ℝ) (hlam2 : 0 < lam2) (hlam1 : 0 < lam1)
    (hdlam2 : 0 < dlam2) (hdlam1 : 0 < dlam1) (hlev0 : 0 < lev0) (hoff : 0 < off) :
    lev0 - off + dlam1 * (1 - 1) ^ 2 - dlam2 * 0 ^ 2 + (lev0 + lam1 * (1 - 1) ^ 2 - lam2 * 1 ^ 2) - (lev0 - off + dlam1 * (1 - 1) ^ 2 - dlam2 * 1 ^ 2) = lev0 + lam1 * (1 - 1) ^ 2 - lam2 * 1 ^ 2 + dlam2 := by
  ring

/-- For one particular set of non-parabolic energy curves, the combined level at x = 0 minus that at x = 1 equals the DFT error of the vertical energy difference at x = 1 minus that error at x = 0. -/
theorem path_mismatch_eq_change_of_dft_error_for_anharmonic_curves (lam2 lam1 dlam2 dlam1 lev0 genA genB : ℝ) (hlam2 : 0 < lam2) (hlam1 : 0 < lam1)
    (hdlam2 : 0 < dlam2) (hdlam1 : 0 < dlam1) (hlev0 : 0 < lev0)
    (egenA : genA = lev0 + lam1 * (cosh (0 - 1) - 1) - lam2 * (1 - exp (-0)) ^ 2 - (dlam1 * (0 - 1) ^ 4 - dlam1 * (1 - 1) ^ 4))
    (egenB : genB = lev0 + lam1 * (cosh (1 - 1) - 1) - lam2 * (1 - exp (-1)) ^ 2 + (dlam2 * (1 ^ 2 + 1 ^ 4) - dlam2 * (0 ^ 2 + 0 ^ 4))) :
    genA - genB = dlam1 * (1 - 1) ^ 4 - dlam2 * (1 ^ 2 + 1 ^ 4) - (lev0 + lam1 * (cosh (1 - 1) - 1)) + lam2 * (1 - exp (-1)) ^ 2 - (dlam1 * (0 - 1) ^ 4 - dlam2 * (0 ^ 2 + 0 ^ 4) - (lev0 + lam1 * (cosh (0 - 1) - 1)) + lam2 * (1 - exp (-0)) ^ 2) := by
  subst egenB egenA
  ring

/-- In the parabolic model, the combined level at x is the true level plus (1 − x)² times the true-minus-DFT relaxation energy of charge +, minus x² times the same difference for charge 2+. -/
theorem combined_level_eq_true_level_add_relaxation_errors (x lam2 lam1 dlam2 dlam1 lev0 off Q1 Q2 DD T1 T2 DT epsD comb : ℝ) (hlam2 : 0 < lam2)
    (hlam1 : 0 < lam1) (hdlam2 : 0 < dlam2) (hdlam1 : 0 < dlam1) (hlev0 : 0 < lev0)
    (hoff : 0 < off) (eQ1 : Q1 = lev0 - off + dlam1 * (1 - x) ^ 2) (eQ2 : Q2 = dlam2 * x ^ 2)
    (eDD : DD = Q1 - Q2) (eT1 : T1 = lev0 + lam1 * (1 - x) ^ 2) (eT2 : T2 = lam2 * x ^ 2)
    (eDT : DT = T1 - T2) (eepsD : epsD = lev0 - off + dlam1 * (1 - 1) ^ 2 - dlam2 * 0 ^ 2)
    (ecomb : comb = epsD + DT - DD) :
    comb = lev0 + (lam1 - dlam1) * (1 - x) ^ 2 - (lam2 - dlam2) * x ^ 2 := by
  subst ecomb eepsD eDT eT2 eT1 eDD eQ2 eQ1
  ring

/-- In the parabolic model, the derivative of the combined level with respect to the DFT offset is zero at every x. -/
theorem deriv_combined_level_wrt_dft_offset_eq_zero (x lam2 lam1 dlam2 dlam1 lev0 off : ℝ) (hlam2 : 0 < lam2) (hlam1 : 0 < lam1)
    (hdlam2 : 0 < dlam2) (hdlam1 : 0 < dlam1) (hlev0 : 0 < lev0) (hoff : 0 < off) :
    deriv (fun off ↦ lev0 - off + dlam1 * (1 - 1) ^ 2 - dlam2 * 0 ^ 2 + (lev0 + lam1 * (1 - x) ^ 2 - lam2 * x ^ 2) - (lev0 - off + dlam1 * (1 - x) ^ 2 - dlam2 * x ^ 2)) off = 0 := by
  have hder : HasDerivAt (fun off ↦ lev0 - off + dlam1 * (1 - 1) ^ 2 - dlam2 * 0 ^ 2 + (lev0 + lam1 * (1 - x) ^ 2 - lam2 * x ^ 2) - (lev0 - off + dlam1 * (1 - x) ^ 2 - dlam2 * x ^ 2)) _ off :=
    (((((hasDerivAt_id' _).const_sub lev0).add_const (dlam1 * (1 - 1) ^ 2)).sub_const (dlam2 * 0 ^ 2)).add_const (lev0 + lam1 * (1 - x) ^ 2 - lam2 * x ^ 2)).fun_sub ((((hasDerivAt_id' _).const_sub lev0).add_const (dlam1 * (1 - x) ^ 2)).sub_const (dlam2 * x ^ 2))
  rw [hder.deriv]
  ring

/-- At x = 1/2 the combined level deviates from the true level by a quarter of the following difference: the true-minus-DFT relaxation energy of charge + less that of charge 2+. -/
theorem combined_level_error_at_midpoint (lam2 lam1 dlam2 dlam1 lev0 off : ℝ) (hlam2 : 0 < lam2) (hlam1 : 0 < lam1)
    (hdlam2 : 0 < dlam2) (hdlam1 : 0 < dlam1) (hlev0 : 0 < lev0) (hoff : 0 < off) :
    lev0 - off + dlam1 * (1 - 1) ^ 2 - dlam2 * 0 ^ 2 + (lev0 + lam1 * (1 - 1 / 2) ^ 2 - lam2 * (1 / 2) ^ 2) - (lev0 - off + dlam1 * (1 - 1 / 2) ^ 2 - dlam2 * (1 / 2) ^ 2) - lev0 = (lam1 - dlam1 - (lam2 - dlam2)) / 4 := by
  ring

end CombiningDftAndQuasiparticleEnergiesFor
